import Mathlib

/-!
# Orbital Hessian of a two-electron ion in a Slater 1s–2s basis

A two-electron ion of nuclear charge Z, such as Li⁺, is treated in nonrelativistic restricted Hartree–Fock theory, in atomic units. The orthonormal basis functions u = √(z³/π) exp(−zr) and v = (2zr − 3)u/√3 share the exponent z. Doubly occupying u cos θ + v sin θ gives an energy E(θ), stationary at θ = 0 when z = Z − 5/16, with Z continuous. There, gap is the orbital energy difference ε_v − ε_u, and Hz and HZ are the orbital Hessian E″(0), expressed through z and Z respectively.

The Hessian formula 4[gap + 3(uv|uv) − (uu|vv)] and the following integrals are premises. The kinetic energies of u and v are z²/2 and 7z²/6; each has nuclear attraction −Zz. The coefficients guuuu = 5/8, guuvv = 1/2 and guvuv = 1/8 are the Mulliken repulsion integrals (uu|uu), (uu|vv) and (uv|uv) divided by z.
-/

open Real

namespace OrbitalHessianOfATwoElectron

/-- With u doubly occupied, the diagonal Fock elements 7z²/6 − Zz + 2(uu|vv) − (uv|uv) of v and z²/2 − Zz + (uu|uu) of u differ by gap = 2z²/3 + z/4. -/
theorem fock_diagonal_difference_eq_gap (z Z gap guuuu guuvv guvuv : ℝ) (hz : 0 < z) (hZ : 0 < Z)
    (egap : gap = 2 * z ^ 2 / 3 + z / 4) (eguuuu : guuuu = 5 / 8) (eguuvv : guuvv = 1 / 2)
    (eguvuv : guvuv = 1 / 8) :
    7 * z ^ 2 / 6 - Z * z + 2 * guuvv * z - guvuv * z - (z ^ 2 / 2 - Z * z + guuuu * z) = gap := by
  subst eguvuv eguuvv eguuuu egap
  ring

/-- With gap = 2z²/3 + z/4, (uv|uv) = z/8 and (uu|vv) = z/2, the orbital Hessian 4[gap + 3(uv|uv) − (uu|vv)] equals 8z²/3 + z/2. -/
theorem hessian_in_terms_of_exponent (z Hz gap guuvv guvuv : ℝ) (hz : 0 < z) (eHz : Hz = 8 * z ^ 2 / 3 + z / 2)
    (egap : gap = 2 * z ^ 2 / 3 + z / 4) (eguuvv : guuvv = 1 / 2) (eguvuv : guvuv = 1 / 8) :
    4 * (gap + 3 * guvuv * z - guuvv * z) = Hz := by
  subst eguvuv eguuvv egap eHz
  ring

/-- At the exponent z = Z − 5/16, the Hessian 8z²/3 + z/2 equals exactly (8Z²/3)[1 − 7/(16Z)] + 5/48. -/
theorem hessian_in_terms_of_nuclear_charge (Z HZ : ℝ) (hZ : 0 < Z) (eHZ : HZ = 8 * (Z - 5 / 16) ^ 2 / 3 + (Z - 5 / 16) / 2) :
    HZ = 8 * Z ^ 2 / 3 * (1 - 7 / (16 * Z)) + 5 / 48 := by
  subst eHZ
  field_simp
  ring

/-- The Hessian 8z²/3 + z/2 equals its linear term z/2 times the factor 1 + 16z/3. -/
theorem hessian_linear_term_factored_out (z Hz : ℝ) (hz : 0 < z) (eHz : Hz = 8 * z ^ 2 / 3 + z / 2) :
    Hz = z / 2 * (1 + 16 * z / 3) := by
  subst eHz
  ring

/-- For z > 0, the error factor 1 − Hz/(4·gap) of the gap-preconditioned step θ → θ − E′/(4·gap) equals 3/(16Z + 1), where Z = z + 5/16. -/
theorem preconditioned_step_error_factor (z Hz gap : ℝ) (hz : 0 < z) (eHz : Hz = 8 * z ^ 2 / 3 + z / 2)
    (egap : gap = 2 * z ^ 2 / 3 + z / 4) :
    1 - Hz / (4 * gap) = 3 / (16 * (z + 5 / 16) + 1) := by
  subst egap eHz
  field_simp
  ring

end OrbitalHessianOfATwoElectron
